import Mathlib

/-!
# Ripples on a silicon–gallium solidification front

A planar front moves at constant speed v into a silicon melt containing gallium. Gallium diffuses only in the melt, with diffusivity D; its atomic fraction is C0 far from the front. The solid takes up the fraction k of the melt concentration at the front. The front temperature falls by ms per unit atomic fraction and by Gam per unit curvature; a ripple leaves the temperature unchanged.

A ripple has amplitude ep and wavenumber q, and its concentration disturbance decays into the melt at the rate p per length. With ΔC = C0·(1 − k)/k, the scaled quantities are Q = q·D/v, yy = p·D/v − 1 and AA = Gam·v/(ms·ΔC·D).

For a ripple that neither grows nor decays, yq is the value of yy, r is C0 divided by the largest C0 with a stable planar front, and kf is the partition coefficient inferred from Q and r.
-/

open Real

namespace RipplesOnASiliconGalliumSolidification

/-- For a concentration disturbance with coefficient v·ΔC/D − Gam·q²/ms, the melt concentration at a ripple crest has the derivative −Gam·q²/ms with respect to the amplitude ep, at ep = 0. -/
theorem crest_concentration_deriv_amplitude (C0 k D v q p Gam ms : ℝ) (hC0 : 0 < C0) (hk : 0 < k) (hD : 0 < D) (hv : 0 < v)
    (hq : 0 < q) (hp : 0 < p) (hGam : 0 < Gam) (hms : 0 < ms) :
    deriv (fun ep ↦ C0 + C0 * (1 - k) / k * exp ((-v) * ep / D) + ep * (v * (C0 * (1 - k) / k) / D - Gam * q ^ 2 / ms) * exp ((-p) * ep)) 0 = (-Gam) * q ^ 2 / ms := by
  have hder : HasDerivAt (fun ep ↦ C0 + C0 * (1 - k) / k * exp ((-v) * ep / D) + ep * (v * (C0 * (1 - k) / k) / D - Gam * q ^ 2 / ms) * exp ((-p) * ep)) _ 0 :=
    (((((hasDerivAt_id' _).const_mul (-v)).div_const D).exp.const_mul (C0 * (1 - k) / k)).const_add C0).fun_add (((hasDerivAt_id' _).mul_const (v * (C0 * (1 - k) / k) / D - Gam * q ^ 2 / ms)).fun_mul ((hasDerivAt_id' _).const_mul (-p)).exp)
  rw [hder.deriv]
  simp
  ring

/-- The scaled growth rate from diffusion in the melt, minus the one from the solute balance at the front, equals a quadratic polynomial in yy. -/
theorem growth_rate_difference_eq_quadratic (k Q yy AA : ℝ) (hk : 0 < k) (hQ : 0 < Q) (hyy : 0 < yy) (hAA : 0 < AA) :
    yy * (yy + 1) - Q ^ 2 - (yy - AA * Q ^ 2 * (yy + k)) = yy ^ 2 + AA * Q ^ 2 * yy + (k * AA - 1) * Q ^ 2 := by
  ring

/-- At fixed Q, the logarithmic derivative of the inferred partition coefficient kf with respect to ln r is −r/(r − 1 − yq). -/
theorem inferred_partition_coefficient_log_deriv_ratio (Q r yq kf : ℝ) (hQ : 0 < Q) (hr : 0 < r) (hne : r - 1 - yq ≠ 0) (hne1 : kf ≠ 0)
    (hne2 : r - 1 - ((-1) / 2 + √(1 / 4 + Q ^ 2)) ≠ 0)
    (eyq : yq = (-1) / 2 + √(1 / 4 + Q ^ 2)) (ekf : kf = Q ^ 2 / (r - 1 - yq)) :
    r * deriv (fun r ↦ Q ^ 2 / (r - 1 - ((-1) / 2 + √(1 / 4 + Q ^ 2)))) r / kf = (-r) / (r - 1 - yq) := by
  subst ekf eyq
  have hder : HasDerivAt (fun r ↦ Q ^ 2 / (r - 1 - ((-1) / 2 + √(1 / 4 + Q ^ 2)))) _ r :=
    (hasDerivAt_const _ (Q ^ 2)).fun_div (((hasDerivAt_id' _).sub_const 1).sub_const ((-1) / 2 + √(1 / 4 + Q ^ 2))) hne2
  rw [hder.deriv]
  field_simp
  ring

/-- The factor (1 − k)/k², through which the capillary coefficient inferred from the stability limit depends on k, has the logarithmic derivative −(2 − k)/(1 − k) with respect to ln k. -/
theorem capillary_partition_factor_log_deriv (k : ℝ) (hk : 0 < k) (hne : 1 - k ≠ 0) :
    k * deriv (fun k ↦ (1 - k) / k ^ 2) k * k ^ 2 / (1 - k) = (-(2 - k)) / (1 - k) := by
  have hder : HasDerivAt (fun k ↦ (1 - k) / k ^ 2) _ k :=
    ((hasDerivAt_id' _).const_sub 1).fun_div ((hasDerivAt_id' _).fun_pow 2) (by positivity)
  rw [hder.deriv]
  field_simp
  ring

end RipplesOnASiliconGalliumSolidification
